import Mathlib

/-!
# Electron energy distributions in a gas with a uniform field

Electrons drift through a gas in a constant uniform electric field. The premises are a steady state, the two-term expansion in the angle to the field, leading order in the electron-to-atom mass ratio, Maxwellian atoms and only elastic collisions with atoms.

v is the electron speed, ms the electron mass, Ms the atomic mass, Fs the magnitude eE of the force on an electron, and ts the thermal energy kT of the gas. For a constant collision frequency ν, Wd = Fs/(ms·ν) is the drift speed, and fM is the isotropic part of the distribution at v, without its normalization factor.

For a constant cross-section, x is the electron energy divided by kT, and a = (M/(6m))·(eEλ/kT)², with atomic mass M, electron mass m and mean free path λ.
-/

open Real

namespace ElectronEnergyDistributionsInAGas

/-- For a constant collision frequency, a Maxwellian with the thermal energy ts + Ms·Wd²/3 satisfies the balance between the field term and the elastic collision term in the flux along the speed axis. -/
theorem maxwellian_satisfies_speed_flux_balance (v ms Ms Fs ts Wd fM : ℝ) (hv : 0 < v) (hms : 0 < ms) (hMs : 0 < Ms) (hFs : 0 < Fs)
    (hts : 0 < ts) (hWd : 0 < Wd)
    (efM : fM = exp ((-ms) * v ^ 2 / (2 * (ts + Ms * Wd ^ 2 / 3)))) :
    (-(Fs / (3 * ms))) * v ^ 2 * Wd * deriv (fun v ↦ exp ((-ms) * v ^ 2 / (2 * (ts + Ms * Wd ^ 2 / 3)))) v = ms / Ms * v ^ 3 * (Fs / (ms * Wd)) * (fM + ts / (ms * v) * deriv (fun v ↦ exp ((-ms) * v ^ 2 / (2 * (ts + Ms * Wd ^ 2 / 3)))) v) := by
  subst efM
  have hder : HasDerivAt (fun v ↦ exp ((-ms) * v ^ 2 / (2 * (ts + Ms * Wd ^ 2 / 3)))) _ v :=
    ((((hasDerivAt_id' _).fun_pow 2).const_mul (-ms)).div_const (2 * (ts + Ms * Wd ^ 2 / 3))).exp
  rw [hder.deriv]
  field_simp
  ring

/-- For a constant cross-section, the negative exponent x − a·ln(1 + x/a) of the energy distribution has the derivative x/(x + a) with respect to the reduced energy x. -/
theorem deriv_constant_cross_section_exponent (x a : ℝ) (hx : 0 < x) (ha : 0 < a) :
    deriv (fun x ↦ x - a * log (1 + x / a)) x = x / (x + a) := by
  have hder : HasDerivAt (fun x ↦ x - a * log (1 + x / a)) _ x :=
    (hasDerivAt_id' _).fun_sub (((((hasDerivAt_id' _).div_const a).const_add 1).log (by positivity)).const_mul a)
  rw [hder.deriv]
  field_simp
  ring

end ElectronEnergyDistributionsInAGas
